import Mathlib

/-!
# Scaling identities for the zero-range and unitary Fermi gas

Fermions of mass ms in two spin states interact through the Bethe–Peierls condition: at opposite-spin distance r → 0, the wave function behaves as 1/r − 1/a, with scattering length a. The inverse scattering length is ia (zero at unitarity), gam is a dilation factor, and Ls is the side of the confining cube, of volume V = Ls³. Elev stands for an energy level, with pressure P = −∂Elev/∂V; the theorems use the sample form (2 + arctan(Ls·ia))/Ls², not an actual level.

At unitarity, P = kb·Ts·f(xx)/lam³, with Boltzmann constant kb, temperature Ts, chemical potential mus, xx = mus/(kb·Ts), thermal wavelength lam = √(2π·hb²/(ms·kb·Ts)) and reduced Planck constant hb. The density is nt = ∂P/∂mus at fixed Ts, and fp = df/dxx. The sample function f(xx) = 1 + xx³ replaces the gas's actual f.
-/

open Real

namespace ScalingIdentitiesForTheZeroRange

/-- For positive r, gam and a, the Bethe–Peierls bracket at distance r/gam with scattering length a equals gam times the bracket at distance r with scattering length gam·a. -/
theorem bethe_peierls_bracket_under_dilation (r gam a : ℝ) (hr : 0 < r) (hgam : 0 < gam) (ha : 0 < a) :
    1 / (r / gam) - 1 / a = gam * (1 / r - 1 / (gam * a)) := by
  field_simp

/-- For the sample level with positive Ls and ia, multiplying both the box side and the scattering length by gam > 0 divides the energy by gam². -/
theorem sample_level_scales_as_inverse_square_of_dilation (gam Ls ia Elev : ℝ) (hgam : 0 < gam) (hLs : 0 < Ls) (hia : 0 < ia)
    (eElev : Elev = (2 + arctan (Ls * ia)) / Ls ^ 2) :
    (2 + arctan (gam * Ls * (ia / gam))) / (gam * Ls) ^ 2 = Elev / gam ^ 2 := by
  subst eElev
  field_simp

/-- For the sample level with positive Ls and ia, the product of pressure and volume, −(Ls/3)·∂Elev/∂Ls, equals (2/3)·Elev − (ia/3)·∂Elev/∂ia. -/
theorem sample_level_pressure_energy_relation (Ls ia Elev : ℝ) (hLs : 0 < Ls) (hia : 0 < ia)
    (eElev : Elev = (2 + arctan (Ls * ia)) / Ls ^ 2) :
    (-Ls) * deriv (fun Ls ↦ (2 + arctan (Ls * ia)) / Ls ^ 2) Ls / 3 = 2 * Elev / 3 - ia * deriv (fun ia ↦ (2 + arctan (Ls * ia)) / Ls ^ 2) ia / 3 := by
  subst eElev
  have hder1 : HasDerivAt (fun Ls ↦ (2 + arctan (Ls * ia)) / Ls ^ 2) _ Ls :=
    (((hasDerivAt_id' _).mul_const ia).arctan.const_add 2).fun_div ((hasDerivAt_id' _).fun_pow 2) (by positivity)
  have hder2 : HasDerivAt (fun ia ↦ (2 + arctan (Ls * ia)) / Ls ^ 2) _ ia :=
    (((hasDerivAt_id' _).const_mul Ls).arctan.const_add 2).div_const (Ls ^ 2)
  rw [hder1.deriv, hder2.deriv]
  field_simp
  ring

/-- For the sample function f(xx) = 1 + xx³ and positive chemical potential, the density, obtained by differentiating the pressure kb·Ts·f(xx)/lam³ with respect to the chemical potential at fixed temperature, equals fp/lam³ with fp = 3·xx². -/
theorem density_from_sample_pressure_function (Ts mus hb kb ms xx fp lam nt : ℝ) (hTs : 0 < Ts) (hmus : 0 < mus) (hhb : 0 < hb)
    (hkb : 0 < kb) (hms : 0 < ms) (exx : xx = mus / (kb * Ts)) (efp : fp = 3 * xx ^ 2)
    (elam : lam = √(2 * π * hb ^ 2 / (ms * kb * Ts)))
    (ent : nt = deriv (fun mus ↦ kb * Ts * (1 + (mus / (kb * Ts)) ^ 3) / (√(2 * π * hb ^ 2 / (ms * kb * Ts))) ^ 3) mus) :
    nt = fp / lam ^ 3 := by
  subst ent elam efp exx
  have hder : HasDerivAt (fun mus ↦ kb * Ts * (1 + (mus / (kb * Ts)) ^ 3) / (√(2 * π * hb ^ 2 / (ms * kb * Ts))) ^ 3) _ mus :=
    (((((hasDerivAt_id' _).div_const (kb * Ts)).fun_pow 3).const_add 1).const_mul (kb * Ts)).div_const ((√(2 * π * hb ^ 2 / (ms * kb * Ts))) ^ 3)
  rw [hder.deriv]
  grind

end ScalingIdentitiesForTheZeroRange
